import Mathlib

/-!
# Population feedback in diffusion Monte Carlo

In diffusion Monte Carlo, feedback holds the walker number N, treated as continuous, near a target N₀. Here x = ln(N/N₀), Ts > 0 is the imaginary-time step, Gs > 0 the dimensionless feedback parameter, and Eb a fixed energy estimate. Before each step the reference energy is set to E_T = Eb − x/(Gs·Ts). The step multiplies N by exp[Ts(E_T − E_G)]. The growth energy is modelled as E_G = Ez − xi/Ts, where Ez is its mean and xi is population-independent, zero-mean noise of variance s². Write As = 1 − 1/Gs and Bs = Ts(Eb − Ez). For independent Gaussian noise, a step from x to y has probability density K(y|x) ∝ exp[−(y − As·x − Bs)²/(2s²)]. For white noise and Gs > 1/2, the stationary variance of x is s²/(1 − As²).
-/

open Real

namespace PopulationFeedbackInDiffusionMonteCarlo

/-- Under the feedback, the logarithmic population after one step, x + Ts(E_T − E_G), equals (1 − 1/Gs)x + Ts(Eb − Ez) + xi. -/
theorem log_population_step_is_linear (x Eb Ez xi Ts Gs : ℝ) (hTs : 0 < Ts) (hGs : 0 < Gs) :
    x + Ts * (Eb - x / (Gs * Ts) - (Ez - xi / Ts)) = (1 - 1 / Gs) * x + Ts * (Eb - Ez) + xi := by
  field_simp
  ring

/-- The denominator 1 − (1 − 1/Gs)² of the stationary variance equals (2Gs − 1)/Gs². -/
theorem variance_denominator_in_terms_of_feedback_parameter (Gs : ℝ) (hGs : 0 < Gs) :
    1 - (1 - 1 / Gs) ^ 2 = (2 * Gs - 1) / Gs ^ 2 := by
  field_simp
  ring

/-- For As > 0, the difference of squares in the logarithm of the ratio of forward to backward Gaussian step densities, K(y|x)/K(x|y), factorises as (1 + As)(x − y)[(1 − As)(x + y) − 2Bs]. -/
theorem forward_backward_exponent_difference_factorises (x y Bs As : ℝ) (hAs : 0 < As) :
    (x - As * y - Bs) ^ 2 - (y - As * x - Bs) ^ 2 = (1 + As) * (x - y) * ((1 - As) * (x + y) - 2 * Bs) := by
  ring

/-- For As > 0 and As ≠ 1, the same difference of squares separates into a function of x minus the same function of y: it equals (1 − As²)[(x − c)² − (y − c)²], with c = Bs/(1 − As). -/
theorem forward_backward_exponent_difference_separates (x y Bs As : ℝ) (hAs : 0 < As) (hne : 1 - As ≠ 0) :
    (x - As * y - Bs) ^ 2 - (y - As * x - Bs) ^ 2 = (1 - As ^ 2) * ((x - Bs / (1 - As)) ^ 2 - (y - Bs / (1 - As)) ^ 2) := by
  field_simp
  ring

/-- For positive Gs ≠ 1/2, the derivative of Gs²/(2Gs − 1) with respect to Gs is 2Gs(Gs − 1)/(2Gs − 1)². For Gs > 1/2, the function differentiated is the stationary variance of x in units of s². -/
theorem derivative_of_stationary_variance_factor (Gs : ℝ) (hGs : 0 < Gs) (hne : 2 * Gs - 1 ≠ 0) (hne1 : (2 * Gs - 1) ^ 2 ≠ 0) :
    deriv (fun Gs ↦ Gs ^ 2 / (2 * Gs - 1)) Gs = 2 * Gs * (Gs - 1) / (2 * Gs - 1) ^ 2 := by
  have hder : HasDerivAt (fun Gs ↦ Gs ^ 2 / (2 * Gs - 1)) _ Gs :=
    ((hasDerivAt_id' _).fun_pow 2).fun_div (((hasDerivAt_id' _).const_mul 2).sub_const 1) hne
  rw [hder.deriv]
  ring

end PopulationFeedbackInDiffusionMonteCarlo
